import Mathlib

/-!
# Spin densities and the skyrmion Hall angle in a two-sublattice ferrimagnet

A rigid, axisymmetric skyrmion moves steadily under a constant in-plane force in a uniform ferrimagnetic film with two rigidly locked, antiparallel sublattices. The tangent of its Hall angle, measured counter-clockwise from force to velocity as seen from +z, is −4πQ/d times the ratio (p − q)/(b1·p + b2·q). Here Q is the skyrmion's topological charge and d = ∫(∂ₓn)² d²r, with n the unit vector along the moments of sublattice 1.

The spin densities of sublattices 1 and 2 are p and q, each the sublattice magnetisation divided by its gyromagnetic ratio. Their Gilbert damping constants are b1 and b2, and their gyromagnetic ratios are k1 and k2. For equal sublattice magnetisations, the spin densities per unit magnetisation are 1/k1 and 1/k2. All these sublattice quantities are positive.
-/

open Real

namespace SpinDensitiesAndTheSkyrmionHall

/-- The derivative of the ratio of net spin density to damping-weighted spin density, taken with respect to the spin density p of sublattice 1, is (b1 + b2)·q/(b1·p + b2·q)². -/
theorem deriv_spin_density_ratio_wrt_first_sublattice (p q b1 b2 : ℝ) (hp : 0 < p) (hq : 0 < q) (hb1 : 0 < b1) (hb2 : 0 < b2) :
    deriv (fun p ↦ (p - q) / (b1 * p + b2 * q)) p = (b1 + b2) * q / (b1 * p + b2 * q) ^ 2 := by
  have hder : HasDerivAt (fun p ↦ (p - q) / (b1 * p + b2 * q)) _ p :=
    ((hasDerivAt_id' _).sub_const q).fun_div (((hasDerivAt_id' _).const_mul b1).add_const (b2 * q)) (by positivity)
  rw [hder.deriv]
  ring

/-- For equal sublattice magnetisations, the ratio of net spin density to damping-weighted spin density is (k2 − k1)/(b1·k2 + b2·k1) in terms of the gyromagnetic ratios. -/
theorem spin_density_ratio_at_equal_magnetisations (b1 b2 k1 k2 : ℝ) (hb1 : 0 < b1) (hb2 : 0 < b2) (hk1 : 0 < k1) (hk2 : 0 < k2) :
    (1 / k1 - 1 / k2) / (b1 / k1 + b2 / k2) = (k2 - k1) / (b1 * k2 + b2 * k1) := by
  field_simp

end SpinDensitiesAndTheSkyrmionHall
